import Mathlib

/-!
# Macroscopic dielectric constant of a superlattice versus the head of its dielectric matrix

The macroscopic dielectric constant is ε_M = 1/[ε⁻¹]₀₀, the reciprocal of the head (G = G′ = 0 element) of the inverse dielectric matrix. For a periodic local permittivity κ(z) and fields along z, ε₀₀ = ⟨κ⟩ and ε_M = 1/⟨1/κ⟩, with ⟨ ⟩ the period average. These relations are premises.

For a static symmetrised dielectric matrix, taken real and 2×2, hd is the head, c1 the off-diagonal element and b1 the body element; (1, y) is a trial vector.

For κ(z) = cA + cB·cos(2πz/d), with period d and cA > cB > 0, ε_M is √(cA² − cB²); keeping only G = 0, ±2π/d gives cA − cB²/(2·cA).

For a Si/SiO₂ superlattice with sharp interfaces, ea and eb are the relative permittivities of silicon and oxide, and xs is the oxide fraction of the period.
-/

open Real

namespace MacroscopicDielectricConstantOfASuperlattice

/-- For positive hd, c1 and b1, the quadratic form of the 2×2 symmetrised dielectric matrix on the trial vector (1, y) equals hd − c1²/b1 plus the square term b1·(y + c1/b1)². -/
theorem dielectric_quadratic_form_completed_square (hd c1 b1 y : ℝ) (hhd : 0 < hd) (hc1 : 0 < c1) (hb1 : 0 < b1) :
    hd + 2 * c1 * y + b1 * y ^ 2 = hd - c1 ^ 2 / b1 + b1 * (y + c1 / b1) ^ 2 := by
  field_simp
  ring

/-- For the cosine profile with positive cA and cB, the square of the three-vector value cA − cB²/(2·cA) equals cA² − cB² plus cB⁴/(4·cA²). -/
theorem square_of_three_vector_dielectric_constant (cA cB : ℝ) (hcA : 0 < cA) (hcB : 0 < cB) :
    (cA - cB ^ 2 / (2 * cA)) ^ 2 = cA ^ 2 - cB ^ 2 + cB ^ 4 / (4 * cA ^ 2) := by
  field_simp
  ring

/-- For positive ea, eb and xs and nonzero denominators, the thickness-weighted arithmetic mean of the two layer permittivities (ε₀₀) minus their thickness-weighted harmonic mean (ε_M) equals xs·(1 − xs)·(ea − eb)²/(xs·ea + (1 − xs)·eb). -/
theorem arithmetic_minus_harmonic_mean_permittivity (ea eb xs : ℝ) (hea : 0 < ea) (heb : 0 < eb) (hxs : 0 < xs)
    (hne : (1 - xs) / ea + xs / eb ≠ 0) (hne1 : xs * ea + (1 - xs) * eb ≠ 0) :
    (1 - xs) * ea + xs * eb - 1 / ((1 - xs) / ea + xs / eb) = xs * (1 - xs) * (ea - eb) ^ 2 / (xs * ea + (1 - xs) * eb) := by
  grind

end MacroscopicDielectricConstantOfASuperlattice
